import Mathlib

/-!
# Jump fields of a first-order Landau model

A uniformly polarised film has a nonpolar and a field-induced polar branch. In equilibrium, the field inside it is E = aP − bP³ + gP⁵, where P is the polarisation along the field and a, b and g are positive. The field changes quasi-statically, and each branch persists until it loses local stability, at a positive zero of dE/dP. The nonpolar branch ends at the polarisation u and the polar branch at the larger polarisation v. These two zeros fix the other coefficients as a = 5gu²v² and b = 5g(u² + v²)/3, and the theorems use E(P) with these expressions inserted.
-/

open Real

namespace JumpFieldsOfAFirstOrder

/-- At the polarisation u, where the nonpolar branch ends, the equilibrium field is 2gu³(5v² − u²)/3. -/
theorem field_at_end_of_nonpolar_branch (u v g : ℝ) (hu : 0 < u) (hv : 0 < v) (hg : 0 < g) :
    g * (5 * u ^ 2 * v ^ 2 * u - 5 * (u ^ 2 + v ^ 2) * u ^ 3 / 3 + u ^ 5) = 2 * g * u ^ 3 * (5 * v ^ 2 - u ^ 2) / 3 := by
  ring

/-- At the polarisation v, where the polar branch ends, the equilibrium field is 2gv³(5u² − v²)/3. -/
theorem field_at_end_of_polar_branch (u v g : ℝ) (hu : 0 < u) (hv : 0 < v) (hg : 0 < g) :
    g * (5 * u ^ 2 * v ^ 2 * v - 5 * (u ^ 2 + v ^ 2) * v ^ 3 / 3 + v ^ 5) = 2 * g * v ^ 3 * (5 * u ^ 2 - v ^ 2) / 3 := by
  ring

end JumpFieldsOfAFirstOrder
